import Mathlib

/-!
# Raman rates and phonon population of a nanotube breathing mode in a plasmonic gap

A laser drives a plasmon (energy decay rate ka) coupled with linearised strength G to a nanotube's breathing mode (angular frequency oa, damping rate Γ, thermal occupation wa). The detuning da is laser minus plasmon angular frequency. For weak coupling, the golden rule gives the Stokes (phonon-creating) and anti-Stokes (phonon-removing) rate coefficients A± = G²·ka/((da ∓ oa)² + ka²/4). Write pa = A₊/Γ and qa = A₋/Γ. For pa − qa < 1 the stationary phonon number is n = (wa + pa)/(1 − (pa − qa)), and the anti-Stokes signal divided by Γ is qa·n. Multiplying the laser power by sc multiplies pa and qa by sc; reversing the detuning at fixed photon flux exchanges them. These formulas are premises; the theorems are algebraic identities between the resulting expressions, with all variables positive and denominators nonzero.
-/

open Real

namespace RamanRatesAndPhononPopulationOf

/-- For positive detuning da, the Stokes Lorentzian minus the anti-Stokes Lorentzian, (A₊ − A₋)/(G²·ka), equals 4·da·oa divided by the product of their two denominators. -/
theorem sideband_lorentzian_difference (ka da oa : ℝ) (hka : 0 < ka) (hda : 0 < da) (hoa : 0 < oa)
    (hne : (da - oa) ^ 2 + ka ^ 2 / 4 ≠ 0)
    (hne1 : ((da - oa) ^ 2 + ka ^ 2 / 4) * ((da + oa) ^ 2 + ka ^ 2 / 4) ≠ 0) :
    1 / ((da - oa) ^ 2 + ka ^ 2 / 4) - 1 / ((da + oa) ^ 2 + ka ^ 2 / 4) = 4 * da * oa / (((da - oa) ^ 2 + ka ^ 2 / 4) * ((da + oa) ^ 2 + ka ^ 2 / 4)) := by
  field_simp
  ring

/-- With both rate coefficients multiplied by sc, the expression for the stationary phonon number minus the thermal occupation wa equals sc·(pa + (pa − qa)·wa)/(1 − sc·(pa − qa)). -/
theorem excess_phonon_number_under_rate_scaling (sc pa qa wa : ℝ) (hsc : 0 < sc) (hpa : 0 < pa) (hqa : 0 < qa) (hwa : 0 < wa)
    (hne : 1 - sc * (pa - qa) ≠ 0) :
    (wa + sc * pa) / (1 - sc * (pa - qa)) - wa = sc * (pa + (pa - qa) * wa) / (1 - sc * (pa - qa)) := by
  field_simp
  ring

/-- Exchanging pa and qa, as reversing the detuning does, changes the expression for the anti-Stokes signal divided by Γ by (pa − qa)·(wa·(1 − pa − qa) − 2·pa·qa)/(1 − (pa − qa)²), taken as the value after the exchange minus the value before. -/
theorem anti_stokes_change_under_detuning_reversal (pa qa wa : ℝ) (hpa : 0 < pa) (hqa : 0 < qa) (hwa : 0 < wa) (hne : 1 + pa - qa ≠ 0)
    (hne1 : 1 - pa + qa ≠ 0) (hne2 : 1 - (pa - qa) ^ 2 ≠ 0) :
    pa * (wa + qa) / (1 + pa - qa) - qa * (wa + pa) / (1 - pa + qa) = (pa - qa) * (wa * (1 - pa - qa) - 2 * pa * qa) / (1 - (pa - qa) ^ 2) := by
  field_simp
  ring

/-- At detuning +ka/2, the difference of the Stokes and anti-Stokes rate coefficients divided by G², (A₊ − A₋)/G², equals 8·ka²·oa/(ka⁴ + 4·oa⁴). -/
theorem rate_difference_at_half_linewidth_detuning (ka oa : ℝ) (hka : 0 < ka) (hoa : 0 < oa) (hne : (ka / 2 - oa) ^ 2 + ka ^ 2 / 4 ≠ 0) :
    ka / ((ka / 2 - oa) ^ 2 + ka ^ 2 / 4) - ka / ((ka / 2 + oa) ^ 2 + ka ^ 2 / 4) = 8 * ka ^ 2 * oa / (ka ^ 4 + 4 * oa ^ 4) := by
  field_simp
  ring

end RamanRatesAndPhononPopulationOf
